import Mathlib

/-!
# Emissivity of a semitransparent wafer

A uniform plane-parallel wafer of thickness h sits in vacuum at one temperature, in local thermal equilibrium and without internal scattering. Radiation travels along the normal, and interference fringes are averaged out. In the theorems, r is the fraction of power (not amplitude) that each smooth face reflects, from either side, and a = exp(−αh) is the fraction of power surviving one pass, where α is the absorption coefficient.

Summing multiple reflections gives the whole wafer's reflectance ρ = r + (1 − r)²ra²/(1 − r²a²) and transmittance τ = (1 − r)²a/(1 − r²a²). Equilibrium with a cavity at the same temperature makes the spectral emissivity ε equal to the absorbed fraction 1 − ρ − τ. These relations are taken as premises. Both theorems assume r > 0, a > 0 and nonzero denominators.
-/

open Real

namespace EmissivityOfASemitransparentWafer

/-- One minus the wafer's reflectance ρ and transmittance τ, the absorbed fraction, equals (1 − r)(1 − a)/(1 − ra). -/
theorem one_sub_reflectance_sub_transmittance_eq (r a : ℝ) (hr : 0 < r) (ha : 0 < a) (hne : 1 - r ^ 2 * a ^ 2 ≠ 0) (hne1 : 1 - r * a ≠ 0) :
    1 - r - (1 - r) ^ 2 * r * a ^ 2 / (1 - r ^ 2 * a ^ 2) - (1 - r) ^ 2 * a / (1 - r ^ 2 * a ^ 2) = (1 - r) * (1 - a) / (1 - r * a) := by
  field_simp
  ring

/-- At fixed face reflectance r, the derivative of the emissivity (1 − r)(1 − a)/(1 − ra) with respect to the single-pass transmission a is −(1 − r)²/(1 − ra)². -/
theorem deriv_emissivity_wrt_single_pass_transmission (r a : ℝ) (hr : 0 < r) (ha : 0 < a) (hne : 1 - r * a ≠ 0) (hne1 : (1 - r * a) ^ 2 ≠ 0) :
    deriv (fun a ↦ (1 - r) * (1 - a) / (1 - r * a)) a = (-(1 - r) ^ 2) / (1 - r * a) ^ 2 := by
  have hder : HasDerivAt (fun a ↦ (1 - r) * (1 - a) / (1 - r * a)) _ a :=
    (((hasDerivAt_id' _).const_sub 1).const_mul (1 - r)).fun_div (((hasDerivAt_id' _).const_mul r).const_sub 1) hne
  rw [hder.deriv]
  ring

end EmissivityOfASemitransparentWafer
